import Mathlib

/-!
# Imprecision and back-action noise in a cavity measurement of a membrane's position

A membrane mode (mass m, angular frequency Os, energy damping rate γ = es·Os) has susceptibility χ = 1/(m(Os²−w²−iγw)) at angular frequency w. Its displacement x shifts the angular frequency of a lossless one-port cavity (energy decay rate k) by −Gs·x. Resonant coherent light of power Ps and angular frequency wl gives ns = 4Ps/(hb·wl·k) cavity photons; hb is ħ. A homodyne detector of efficiency et records the output phase quadrature.

The linearised model's symmetrised two-sided spectra are premises: imprecision S_imp = (k²/4+w²)/(4·et·Gs²·ns·k) and radiation force noise S_FF = hb²·Gs²·ns·k/(k²/4+w²). These noises are uncorrelated, so the added displacement noise is S_imp+|χ|²S_FF = (hb|χ|/2)(1/(et·u)+u), where u = 2|χ|S_FF/hb is proportional to power. The baseline w=Os, et=1, u=1 has added noise S₀; d is a fractional power increase from this baseline.
-/

open Real

namespace ImprecisionAndBackActionNoiseIn

/-- Substituting the photon number ns = 4Ps/(hb·wl·k) into the radiation force noise gives S_FF = 16·hb·Gs²·Ps/(wl(k² + 4w²)). -/
theorem force_noise_in_terms_of_power (w k hb Gs Ps wl : ℝ) (hw : 0 < w) (hk : 0 < k) (hhb : 0 < hb) (hGs : 0 < Gs)
    (hPs : 0 < Ps) (hwl : 0 < wl) :
    hb ^ 2 * Gs ^ 2 * (4 * Ps / (hb * wl * k)) * k / (k ^ 2 / 4 + w ^ 2) = 16 * hb * Gs ^ 2 * Ps / (wl * (k ^ 2 + 4 * w ^ 2)) := by
  field_simp
  ring

/-- The product of the imprecision S_imp and the force noise S_FF equals hb²/(4·et), independent of frequency, cavity decay rate, coupling and photon number. -/
theorem imprecision_force_noise_product (w k hb Gs ns et : ℝ) (hw : 0 < w) (hk : 0 < k) (hhb : 0 < hb) (hGs : 0 < Gs)
    (hns : 0 < ns) (het : 0 < et) :
    (k ^ 2 / 4 + w ^ 2) / (4 * et * Gs ^ 2 * ns * k) * hb ^ 2 * Gs ^ 2 * ns * k / (k ^ 2 / 4 + w ^ 2) = hb ^ 2 / (4 * et) := by
  field_simp

/-- The factor 1/(et·u) + u in the added noise has zero derivative with respect to u at u = 1/√et. -/
theorem added_noise_stationary_at_inverse_sqrt_efficiency (et : ℝ) (het : 0 < et) :
    deriv (fun u ↦ 1 / (et * u) + u) (1 / √et) = 0 := by
  have hder : HasDerivAt (fun u ↦ 1 / (et * u) + u) _ (1 / √et) :=
    ((hasDerivAt_const _ 1).fun_div ((hasDerivAt_id' _).const_mul et) (by positivity)).fun_add (hasDerivAt_id' _)
  rw [hder.deriv]
  grind

/-- When the baseline power is multiplied by 1 + d with d > 0, the added noise in units of S₀, (1/(1 + d) + 1 + d)/2, equals 1 + d²/(2(1 + d)). -/
theorem added_noise_after_power_increase (d : ℝ) (hd : 0 < d) :
    (1 / (1 + d) + 1 + d) / 2 = 1 + d ^ 2 / (2 * (1 + d)) := by
  field_simp
  ring

/-- With damping rate γ = es·Os, the ratio |χ(Os + γ)|²/|χ(Os)|² of the squared response one linewidth above resonance to that on resonance equals 1/((2 + es)² + (1 + es)²). -/
theorem squared_susceptibility_ratio_one_linewidth_above_resonance (Os es : ℝ) (hOs : 0 < Os) (hes : 0 < es)
    (hne : (Os ^ 2 - (Os + es * Os) ^ 2) ^ 2 + (es * Os) ^ 2 * (Os + es * Os) ^ 2 ≠ 0) :
    Os ^ 2 * (es * Os) ^ 2 / ((Os ^ 2 - (Os + es * Os) ^ 2) ^ 2 + (es * Os) ^ 2 * (Os + es * Os) ^ 2) = 1 / ((2 + es) ^ 2 + (1 + es) ^ 2) := by
  field_simp
  ring

end ImprecisionAndBackActionNoiseIn
